import Mathlib

/-!
# Burial of an interfacial nitrogen sheet during silicon reoxidation

A planar oxide of thickness x₀ on silicon carries a thin, immobile nitrogen sheet at its interface. Reoxidation at constant temperature and pressure grows new oxide beneath the sheet. The oxidant flux is quasi-steady and obeys Fick's law with diffusivity D. The gas-transfer coefficient h, the interface reaction coefficient k and the sheet's transfer resistance r are constant.

In the theorems, tt is the reoxidation time and dsol is the thickness of new oxide between sheet and silicon. The length p is 2D(1/h + 1/k + r) + 2x₀. The parabolic rate constant b is 2DC*/N, where C* is the equilibrium oxidant concentration in the oxide and N is the number of oxidant molecules consumed per volume of new oxide. The theorems take as given dsol = (−p + √(p² + 4·b·tt))/2, the non-negative root of dsol² + p·dsol = b·tt, with p, b and tt positive.
-/

open Real

namespace BurialOfAnInterfacialNitrogenSheet

/-- At fixed p and b, the derivative of the new oxide thickness with respect to the time tt is b/(p + 2·dsol). -/
theorem new_oxide_growth_rate (p b tt dsol : ℝ) (hp : 0 < p) (hb : 0 < b) (htt : 0 < tt) (hne : p + 2 * dsol ≠ 0)
    (edsol : dsol = ((-p) + √(p ^ 2 + 4 * b * tt)) / 2) :
    deriv (fun tt ↦ ((-p) + √(p ^ 2 + 4 * b * tt)) / 2) tt = b / (p + 2 * dsol) := by
  subst edsol
  have hder : HasDerivAt (fun tt ↦ ((-p) + √(p ^ 2 + 4 * b * tt)) / 2) _ tt :=
    (((((hasDerivAt_id' _).const_mul (4 * b)).const_add (p ^ 2)).sqrt (by positivity)).const_add (-p)).div_const 2
  rw [hder.deriv]
  ring

/-- At fixed b and tt, the derivative of the new oxide thickness with respect to the length p is −dsol/(p + 2·dsol). -/
theorem new_oxide_thickness_sensitivity_to_length_p (p b tt dsol : ℝ) (hp : 0 < p) (hb : 0 < b) (htt : 0 < tt) (hne : p + 2 * dsol ≠ 0)
    (edsol : dsol = ((-p) + √(p ^ 2 + 4 * b * tt)) / 2) :
    deriv (fun p ↦ ((-p) + √(p ^ 2 + 4 * b * tt)) / 2) p = (-dsol) / (p + 2 * dsol) := by
  subst edsol
  have hder : HasDerivAt (fun p ↦ ((-p) + √(p ^ 2 + 4 * b * tt)) / 2) _ p :=
    ((hasDerivAt_id' _).fun_neg.fun_add ((((hasDerivAt_id' _).fun_pow 2).add_const (4 * b * tt)).sqrt (by positivity))).div_const 2
  rw [hder.deriv]
  grind

/-- At fixed p and tt, the parabolic rate constant b times the derivative of the new oxide thickness with respect to b equals dsol·(p + dsol)/(p + 2·dsol). -/
theorem new_oxide_thickness_sensitivity_to_parabolic_constant (p b tt dsol : ℝ) (hp : 0 < p) (hb : 0 < b) (htt : 0 < tt) (hne : p + 2 * dsol ≠ 0)
    (edsol : dsol = ((-p) + √(p ^ 2 + 4 * b * tt)) / 2) :
    b * deriv (fun b ↦ ((-p) + √(p ^ 2 + 4 * b * tt)) / 2) b = dsol * (p + dsol) / (p + 2 * dsol) := by
  subst edsol
  have hder : HasDerivAt (fun b ↦ ((-p) + √(p ^ 2 + 4 * b * tt)) / 2) _ b :=
    ((((((hasDerivAt_id' _).const_mul 4).mul_const tt).const_add (p ^ 2)).sqrt (by positivity)).const_add (-p)).div_const 2
  rw [hder.deriv]
  grind

end BurialOfAnInterfacialNitrogenSheet
